import Mathlib

/-!
# Voigt and Reuss bounds on the bulk modulus of a two-phase composite

A composite consists of two perfectly bonded, isotropic, linearly elastic phases and is itself isotropic. The bulk moduli of phases 1 and 2 are p and q, both positive. The volume fraction of phase 2 is f, and that of phase 1 is 1 − f. The Voigt bound on the effective bulk modulus is the volume-weighted arithmetic mean (1 − f)·p + f·q. The Reuss bound r is the volume-weighted harmonic mean, r = 1/((1 − f)/p + f/q). For a mean volume strain of 1, r/p and r/q are the volume strains that phases 1 and 2 would have if both were uniformly strained and carried the same hydrostatic stress.
-/

open Real

namespace VoigtAndReussBoundsOnThe

/-- The Voigt bound minus the Reuss bound on the bulk modulus equals the product of the two volume fractions and the squared difference of the phase moduli, divided by (1 − f)·q + f·p. -/
theorem voigt_sub_reuss_bulk_modulus (p q f r : ℝ) (hp : 0 < p) (hq : 0 < q) (hf : 0 < f) (hne : (1 - f) / p + f / q ≠ 0)
    (hne1 : (1 - f) * q + f * p ≠ 0) (er : r = 1 / ((1 - f) / p + f / q)) :
    (1 - f) * p + f * q - r = f * (1 - f) * (p - q) ^ 2 / ((1 - f) * q + f * p) := by
  subst er
  field_simp
  ring

/-- For the equal-stress volume strains r/p and r/q, take the squared deviation from the mean strain 1 in each phase, weighted by volume fraction and bulk modulus. The sum over both phases equals f·(1 − f)·(p − q)² / ((1 − f)·q + f·p). -/
theorem weighted_sq_strain_deviation_at_equal_stress (p q f r : ℝ) (hp : 0 < p) (hq : 0 < q) (hf : 0 < f) (hne : (1 - f) / p + f / q ≠ 0)
    (hne1 : (1 - f) * q + f * p ≠ 0) (er : r = 1 / ((1 - f) / p + f / q)) :
    (1 - f) * p * (r / p - 1) ^ 2 + f * q * (r / q - 1) ^ 2 = f * (1 - f) * (p - q) ^ 2 / ((1 - f) * q + f * p) := by
  subst er
  field_simp
  ring

end VoigtAndReussBoundsOnThe
